import Mathlib

/-!
# Dipole correction for a periodic slab: potential and force from the energy term

A neutral slab with two different faces is repeated periodically along its normal, with vacuum between the copies. Its dipole p then causes a spurious electric field. The correction adds the energy p²/(2·ep·A·cz) per cell and a compensating potential that rises linearly across the cell, p·z/(ep·A·cz) at height z when its zero is put at z = 0. Here A is the area of the cell, cz its height along the normal, and ep the vacuum permittivity. The dipole is written for two point charges q1 and q2 at heights z1 and z2, so p = q1·z1 + q2·z2. In the derivatives, one charge or one height varies while the other quantities stay fixed.
-/

open Real

namespace DipoleCorrectionForAPeriodicSlab

/-- The derivative of the dipole correction energy with respect to the charge q1 equals the compensating potential at the height z1 of that charge. -/
theorem deriv_dipole_energy_charge_eq_potential (A cz ep q1 q2 z1 z2 : ℝ) (hA : 0 < A) (hcz : 0 < cz) (hep : 0 < ep) :
    deriv (fun q1 ↦ (q1 * z1 + q2 * z2) ^ 2 / (2 * ep * A * cz)) q1 = (q1 * z1 + q2 * z2) * z1 / (ep * A * cz) := by
  have hder : HasDerivAt (fun q1 ↦ (q1 * z1 + q2 * z2) ^ 2 / (2 * ep * A * cz)) _ q1 :=
    ((((hasDerivAt_id' _).mul_const z1).add_const (q2 * z2)).fun_pow 2).div_const (2 * ep * A * cz)
  rw [hder.deriv]
  ring

/-- The force on the charge q1 along the slab normal from the dipole correction energy, minus the derivative of that energy with respect to z1, is -q1·p/(ep·A·cz). -/
theorem neg_deriv_dipole_energy_height_eq_force (A cz ep q1 q2 z1 z2 : ℝ) (hA : 0 < A) (hcz : 0 < cz) (hep : 0 < ep) :
    -deriv (fun z1 ↦ (q1 * z1 + q2 * z2) ^ 2 / (2 * ep * A * cz)) z1 = (-q1) * (q1 * z1 + q2 * z2) / (ep * A * cz) := by
  have hder : HasDerivAt (fun z1 ↦ (q1 * z1 + q2 * z2) ^ 2 / (2 * ep * A * cz)) _ z1 :=
    ((((hasDerivAt_id' _).const_mul q1).add_const (q2 * z2)).fun_pow 2).div_const (2 * ep * A * cz)
  rw [hder.deriv]
  ring

end DipoleCorrectionForAPeriodicSlab
